import Mathlib

/-!
# Double-layer pressure between identical charged plates: two identities

Two identical charged parallel plates enclose an electrolyte of uniform permittivity in equilibrium with a reservoir. Its monovalent point ions are ideal and Boltzmann-distributed in the mean potential ψ, which is zero in the reservoir.

Symbols, all taken positive: n is each species' reservoir number density, th the thermal energy k_BT, ch the elementary charge, ep the permittivity εᵣε₀, and D the gap width. x is the potential ψ (not a position), and p is its derivative ψ′ with respect to position (not a pressure).

The ions' osmotic pressure is 2·n·th·cosh(ch·x/th), and the Maxwell stress is ep·p²/2. The Poisson–Boltzmann equation reads ψ″ = (2·ch·n/ep)·sinh(ch·x/th), and the squared inverse Debye length is κ² = 2·ch²·n/(ep·th). The disjoining pressure between the plates has the upper bound 4π²·n·th/(κD)², which is not proved here.
-/

open Real

namespace DoubleLayerPressureBetweenIdenticalCharged

/-- For positive ψ and ψ′, the derivative of the osmotic pressure with respect to ψ, times ψ′, equals the derivative of the Maxwell stress with respect to ψ′, times the Poisson–Boltzmann expression for ψ″. -/
theorem osmotic_pressure_gradient_eq_maxwell_stress_gradient (x p n th ch ep : ℝ) (hx : 0 < x) (hp : 0 < p) (hn : 0 < n) (hth : 0 < th) (hch : 0 < ch)
    (hep : 0 < ep) :
    deriv (fun x ↦ 2 * n * th * cosh (ch * x / th)) x * p = deriv (fun p ↦ ep * p ^ 2 / 2) p * 2 * ch * n / ep * sinh (ch * x / th) := by
  have hder1 : HasDerivAt (fun x ↦ 2 * n * th * cosh (ch * x / th)) _ x :=
    (((hasDerivAt_id' _).const_mul ch).div_const th).cosh.const_mul (2 * n * th)
  have hder2 : HasDerivAt (fun p ↦ ep * p ^ 2 / 2) _ p :=
    (((hasDerivAt_id' _).fun_pow 2).const_mul ep).div_const 2
  rw [hder1.deriv, hder2.deriv]
  field_simp
  ring

/-- With κ² = 2·ch²·n/(ep·th), the expression 4π²·n·th/(κD)² for the pressure bound equals 2π²·ep·(th/ch)²/D², which does not contain the ion density n. -/
theorem pressure_bound_independent_of_salt_concentration (n th ch ep D : ℝ) (hn : 0 < n) (hth : 0 < th) (hch : 0 < ch) (hep : 0 < ep) (hD : 0 < D) :
    4 * π ^ 2 * n * th / (2 * ch ^ 2 * n / (ep * th) * D ^ 2) = 2 * π ^ 2 * ep * (th / ch) ^ 2 / D ^ 2 := by
  field_simp
  ring

end DoubleLayerPressureBetweenIdenticalCharged
